import Mathlib

/-!
# Film amount and solubility product of a binary solid MX

A solid film MX forms from the gaseous carriers MCl_a and XH_b in a vessel of fixed temperature T and volume V. The gas is ideal, each carrier molecule holds one atom of M or X, and a reservoir fixes the pressures of H₂ and HCl. The solid is pure and its volume is neglected.

The inventories m and x are the pressures the carriers of M and X would have if all M and all X were gaseous. The film amount y is n_s·R·T/V for n_s moles of MX, with R the gas constant, so the carrier pressures are m − y and x − y. The solubility product k is the product of the carrier pressures when film and gas coexist at equilibrium. For m·x > k, the equilibrium film amount is (m + x − √((m − x)² + 4k))/2.
-/

open Real

namespace FilmAmountAndSolubilityProductOf

/-- The slope of the total Helmholtz energy of vessel and reservoir per vessel volume, log(k/((m − y)(x − y))), has the derivative 1/(m − y) + 1/(x − y) with respect to the film amount y. -/
theorem deriv_free_energy_slope_wrt_film_amount (m x k y : ℝ) (hm : 0 < m) (hx : 0 < x) (hk : 0 < k) (hy : 0 < y)
    (hne : (m - y) * (x - y) ≠ 0) (hne1 : m - y ≠ 0) (hne2 : x - y ≠ 0) :
    deriv (fun y ↦ log (k / ((m - y) * (x - y)))) y = 1 / (m - y) + 1 / (x - y) := by
  have hder : HasDerivAt (fun y ↦ log (k / ((m - y) * (x - y)))) _ y :=
    ((hasDerivAt_const _ k).fun_div (((hasDerivAt_id' _).const_sub m).fun_mul ((hasDerivAt_id' _).const_sub x)) hne).log (by positivity)
  rw [hder.deriv]
  field_simp
  ring

/-- At fixed inventories m and x, the derivative of the film amount expression (m + x − √((m − x)² + 4k))/2 with respect to the solubility product k is −1/√((m − x)² + 4k). -/
theorem deriv_film_yield_wrt_solubility_product (m x k : ℝ) (hm : 0 < m) (hx : 0 < x) (hk : 0 < k) (hne : √((m - x) ^ 2 + 4 * k) ≠ 0) :
    deriv (fun k ↦ (m + x - √((m - x) ^ 2 + 4 * k)) / 2) k = (-1) / √((m - x) ^ 2 + 4 * k) := by
  have hder : HasDerivAt (fun k ↦ (m + x - √((m - x) ^ 2 + 4 * k)) / 2) _ k :=
    (((((hasDerivAt_id' _).const_mul 4).const_add ((m - x) ^ 2)).sqrt (by positivity)).const_sub (m + x)).div_const 2
  rw [hder.deriv]
  ring

end FilmAmountAndSolubilityProductOf
